import Mathlib

/-!
# Wide microstrip: field above the strip and sensitivity of the capacitance

A perfectly conducting strip of width w and zero thickness lies at height h above an infinite ground plane, with a uniform dielectric of permittivity ε everywhere above the ground plane. The strip is wide, w ≫ h. Far from the edges on the scale of h, the region above the strip then sees a plane at potential V across the strip and at 0 outside it. The potential there, divided by V, is taken as (arctan((x + b)/y) − arctan((x − b)/y))/π, where x is the horizontal position measured from the strip centre, y the height above the plane of the strip, and b = w/2. The ratio of width to height is r = w/h, and f = r + (2/π)(1 + ln(πr)) is the wide-strip approximation for the capacitance per length divided by ε.
-/

open Real

namespace WideMicrostripFieldAboveTheStrip

/-- For the given potential above the strip, the vertical component of the electric field, divided by V, is ((x + b)/((x + b)² + y²) − (x − b)/((x − b)² + y²))/π. -/
theorem vertical_field_above_strip (x y b : ℝ) (hx : 0 < x) (hy : 0 < y) (hb : 0 < b) (hne : (x - b) ^ 2 + y ^ 2 ≠ 0) :
    -deriv (fun y ↦ (arctan ((x + b) / y) - arctan ((x - b) / y)) / π) y = ((x + b) / ((x + b) ^ 2 + y ^ 2) - (x - b) / ((x - b) ^ 2 + y ^ 2)) / π := by
  have hder : HasDerivAt (fun y ↦ (arctan ((x + b) / y) - arctan ((x - b) / y)) / π) _ y :=
    (((hasDerivAt_const _ (x + b)).fun_div (hasDerivAt_id' _) (by positivity)).arctan.fun_sub ((hasDerivAt_const _ (x - b)).fun_div (hasDerivAt_id' _) (by positivity)).arctan).div_const π
  rw [hder.deriv]
  field_simp
  ring

/-- In the wide-strip approximation, the ratio of the relative change in capacitance per length to a small relative change in r, d ln f/d ln r at fixed ε, is (r + 2/π)/f. -/
theorem capacitance_elasticity_in_width_to_height_ratio (r f : ℝ) (hr : 0 < r) (hne : f ≠ 0) (ef : f = r + 2 / π * (1 + log (π * r))) :
    r * deriv (fun r ↦ r + 2 / π * (1 + log (π * r))) r / f = (r + 2 / π) / f := by
  subst ef
  have hder : HasDerivAt (fun r ↦ r + 2 / π * (1 + log (π * r))) _ r :=
    (hasDerivAt_id' _).fun_add (((((hasDerivAt_id' _).const_mul π).log (by positivity)).const_add 1).const_mul (2 / π))
  rw [hder.deriv]
  field_simp

end WideMicrostripFieldAboveTheStrip
